import Mathlib

/-!
# Mirror identity for the two-point and four-point interpolation symbols of a double grid

In the double-grid method, an orbital given on a cubic grid of spacing h is interpolated onto a finer grid before it is projected on a nonlocal projector. This amounts to sampling, on the coarse grid, the projector filtered by the interpolation symbol. Here the fine spacing is h/2, and midpoints are filled in along each axis by two-point or four-point Lagrange interpolation. The symbol is then a product of one factor f(q) per axis, where q is the wave-vector component along that axis.

The variable th is the angle θ = qh/2. The factor for the two-point rule is fa = (1 + cos θ)/2, and that for the four-point rule is fb = (1 + cos θ)²(2 − cos θ)/4. These formulas are taken as premises. With the reciprocal grid spacing Γ = 2π/h, replacing q by Γ − q sends θ to π − θ.
-/

open Real

namespace MirrorIdentityForTheTwoPoint

/-- The values of the one-axis symbol of two-point interpolation at θ and at π − θ, that is, at the wave-vector components q and Γ − q, add up to 1. -/
theorem two_point_symbol_add_mirror_eq_one (th fa : ℝ) (efa : fa = (1 + cos th) / 2) :
    fa + (1 + cos (π - th)) / 2 = 1 := by
  subst efa
  simp
  ring

/-- The values of the one-axis symbol of four-point interpolation at θ and at π − θ, that is, at the wave-vector components q and Γ − q, add up to 1. -/
theorem four_point_symbol_add_mirror_eq_one (th fb : ℝ) (efb : fb = (1 + cos th) ^ 2 * (2 - cos th) / 4) :
    fb + (1 + cos (π - th)) ^ 2 * (2 - cos (π - th)) / 4 = 1 := by
  subst efb
  simp
  ring

end MirrorIdentityForTheTwoPoint
